import Mathlib

/-!
# Logarithmic dispersion at a sharp absorption edge: algebra and calculus steps

An atom responds linearly to light as independent electron oscillators, with forward scattering factor f = f₁ − i f₂. En is the photon energy and Er an oscillator's resonance energy. A sharp edge at E₀ has f₂ = D(E₀/En)² above E₀ and zero below. With x = En²/E₀² and u = Er²/E₀², the Kramers–Kronig relation gives f₁, measured from its high-energy limit, as (D/π)Φ(x). Here Φ(x), the principal-value integral of 1/(u(x − u)) over u > 1, equals ln|1 − x|/x. The variable t is the distance in u from the pole u = x. With damping energy Γ, the edge's contribution to f involves the integrand 1/(u²(w − u)), where w = x + i(Γ/E₀)√x; the theorem below takes w real. In Lean, log means ln|·|.
-/

open Real

namespace LogarithmicDispersionAtASharpAbsorption

/-- For positive energies away from resonance, the kernel En²/(En² − Er²) of an undamped oscillator equals the constant 1 plus the remainder Er²/(En² − Er²). -/
theorem oscillator_kernel_eq_one_add_remainder (En Er : ℝ) (hEn : 0 < En) (hEr : 0 < Er) (hne : En ^ 2 - Er ^ 2 ≠ 0) :
    En ^ 2 / (En ^ 2 - Er ^ 2) = 1 + Er ^ 2 / (En ^ 2 - Er ^ 2) := by
  field_simp
  ring

/-- For positive x and u with u ≠ x, the dispersion integrand 1/(u(x − u)) has the partial fraction decomposition (1/u + 1/(x − u))/x. -/
theorem dispersion_integrand_partial_fractions (x u : ℝ) (hx : 0 < x) (hu : 0 < u) (hne : u * (x - u) ≠ 0) (hne1 : x - u ≠ 0) :
    1 / (u * (x - u)) = (1 / u + 1 / (x - u)) / x := by
  field_simp
  ring

/-- For positive x and u, on either side of the pole u = x, the derivative of ln|u/(u − x)|/x with respect to u is the dispersion integrand 1/(u(x − u)). -/
theorem dispersion_integrand_antiderivative (x u : ℝ) (hx : 0 < x) (hu : 0 < u) (hne : u - x ≠ 0) (hne1 : u * (x - u) ≠ 0) :
    deriv (fun u ↦ log (u / (u - x)) / x) u = 1 / (u * (x - u)) := by
  have hder : HasDerivAt (fun u ↦ log (u / (u - x)) / x) _ u :=
    (((hasDerivAt_id' _).fun_div ((hasDerivAt_id' _).sub_const x) hne).log (by positivity)).div_const x
  rw [hder.deriv]
  grind

/-- For positive x and t with t ≠ x, the values of the dispersion integrand at u = x − t and u = x + t add up to 2/(x² − t²). -/
theorem dispersion_integrand_sum_at_points_symmetric_about_pole (x t : ℝ) (hx : 0 < x) (ht : 0 < t) (hne : (x - t) * t ≠ 0) (hne1 : x ^ 2 - t ^ 2 ≠ 0) :
    1 / ((x - t) * t) - 1 / ((x + t) * t) = 2 / (x ^ 2 - t ^ 2) := by
  grind

/-- For positive x ≠ 1, the derivative of Φ(x) = ln|x − 1|/x with respect to x is (x/(x − 1) − ln|x − 1|)/x². -/
theorem slope_of_edge_dispersion_function (x : ℝ) (hx : 0 < x) (hne : x - 1 ≠ 0) :
    deriv (fun x ↦ log (x - 1) / x) x = (x / (x - 1) - log (x - 1)) / x ^ 2 := by
  have hder : HasDerivAt (fun x ↦ log (x - 1) / x) _ x :=
    (((hasDerivAt_id' _).sub_const 1).log hne).fun_div (hasDerivAt_id' _) (by positivity)
  rw [hder.deriv]
  ring

/-- For positive u and real positive w ≠ u, the expression 1/(u²(w − u)), which has the form of the damped integrand, equals (1/u² + 1/(u(w − u)))/w. -/
theorem damped_integrand_decomposition_for_real_w (u w : ℝ) (hu : 0 < u) (hw : 0 < w) (hne : u ^ 2 * (w - u) ≠ 0) (hne1 : u * (w - u) ≠ 0) :
    1 / (u ^ 2 * (w - u)) = (1 / u ^ 2 + 1 / (u * (w - u))) / w := by
  grind

end LogarithmicDispersionAtASharpAbsorption
